import Mathlib

/-!
# Largest error ellipse in a parabolic dose–focus window

A printed line passes if |a ln(E/E₀) + b z²| ≤ D, with dose E, defocus z, tolerance D and constants a, b, E₀. An ellipse in z and ln E is fitted into this window, centred at z = 0 with free mean dose. Its width divided by that of the longest constant-dose segment in the window centred at z = 0 is q; v = 1 + cos θ, with θ the ellipse's parameter angle from its top.

For independent normal errors, f is half that segment in standard deviations of z, and g half the window's height at z = 0 in standard deviations of ln E. The largest error ellipse has size kf = f − f²/(4g) in standard deviations, a premise for f ≤ 2g, and relative width qf = 1 − f/(4g). The factor lam multiplies D, and so f by √lam and g by lam.
-/

open Real

namespace LargestErrorEllipseInAParabolic

/-- For an ellipse placed as low as the window allows, the upper boundary at the contour point v limits its height, relative to the window's height at z = 0, to 2/v + 2q²v − 4q². This limit equals 4q(1 − q) plus the square term 2(1 − qv)²/v. -/
theorem ellipse_height_limit_eq_add_square (v q : ℝ) (hv : 0 < v) (hq : 0 < q) :
    2 / v + 2 * q ^ 2 * v - 4 * q ^ 2 = 4 * q * (1 - q) + 2 * (1 - q * v) ^ 2 / v := by
  field_simp
  ring

/-- At fixed f, the fractional change of the ellipse size kf per small fractional change of g is 1/qf − 1. -/
theorem ellipse_size_relative_response_to_dose_height (f g kf qf : ℝ) (hf : 0 < f) (hg : 0 < g) (hne : kf ≠ 0) (hne1 : qf ≠ 0)
    (ekf : kf = f - f ^ 2 / (4 * g)) (eqf : qf = 1 - f / (4 * g)) :
    g * deriv (fun g ↦ f - f ^ 2 / (4 * g)) g / kf = 1 / qf - 1 := by
  subst eqf ekf
  have hder : HasDerivAt (fun g ↦ f - f ^ 2 / (4 * g)) _ g :=
    ((hasDerivAt_const _ (f ^ 2)).fun_div ((hasDerivAt_id' _).const_mul 4) (by positivity)).const_sub f
  rw [hder.deriv]
  grind

/-- The fractional change of the ellipse size kf per small fractional change of the tolerance D is 1/(2qf). -/
theorem ellipse_size_relative_response_to_tolerance (f g kf qf : ℝ) (hf : 0 < f) (hg : 0 < g) (hne : kf ≠ 0) (hne1 : 2 * qf ≠ 0)
    (ekf : kf = f - f ^ 2 / (4 * g)) (eqf : qf = 1 - f / (4 * g)) :
    deriv (fun lam ↦ f * √lam - (f * √lam) ^ 2 / (4 * g * lam)) 1 / kf = 1 / (2 * qf) := by
  subst eqf ekf
  have hder : HasDerivAt (fun lam ↦ f * √lam - (f * √lam) ^ 2 / (4 * g * lam)) _ 1 :=
    (((hasDerivAt_id' _).sqrt (by positivity)).const_mul f).fun_sub (((((hasDerivAt_id' _).sqrt (by positivity)).const_mul f).fun_pow 2).fun_div ((hasDerivAt_id' _).const_mul (4 * g)) (by positivity))
  rw [hder.deriv]
  field_simp
  ring

end LargestErrorEllipseInAParabolic
